import Mathlib

/-!
# Longitudinal cone of a hexagonal crystal: angular derivative and elastic sensitivities

A long acoustic wave travels through a homogeneous hexagonal crystal described by linear elasticity without piezoelectric coupling. Its unit normal n makes the angle th (in radians) with the c axis. The elastic constants C₁₁, C₁₃, C₃₃ and C₄₄ are k11, k13, k33 and k44, all taken as positive. The quartic form F = Cᵢⱼₖₗnᵢnⱼnₖnₗ equals hh + a sin⁴(th) + b cos⁴(th), with hh = k13 + 2·k44, a = k11 − hh and b = k33 − hh. Longitudinal normals are the directions where F is stationary on the unit sphere. If a and b are nonzero and have the same sign, some of these normals form a cone about the c axis, and the squared tangent of its half-angle is b/a = (k33 − k13 − 2·k44)/(k11 − k13 − 2·k44).
-/

open Real

namespace LongitudinalConeOfAHexagonalCrystal

/-- The derivative of the quartic form F with respect to the angle th from the c axis is 4 sin(th) cos(th) (a sin²(th) − b cos²(th)), for positive a and b. -/
theorem deriv_quartic_form_wrt_angle (th a b hh : ℝ) (hth : 0 < th) (ha : 0 < a) (hb : 0 < b) (hhh : 0 < hh) :
    deriv (fun th ↦ hh + a * (sin th) ^ 4 + b * (cos th) ^ 4) th = 4 * sin th * cos th * (a * (sin th) ^ 2 - b * (cos th) ^ 2) := by
  have hder : HasDerivAt (fun th ↦ hh + a * (sin th) ^ 4 + b * (cos th) ^ 4) _ th :=
    ((((hasDerivAt_id' _).sin.fun_pow 4).const_mul a).const_add hh).fun_add (((hasDerivAt_id' _).cos.fun_pow 4).const_mul b)
  rw [hder.deriv]
  ring

/-- The logarithmic sensitivity of the cone's squared tangent to k33, with the other constants fixed, is k33/(k33 − k13 − 2·k44). -/
theorem log_sensitivity_of_cone_tan_sq_to_k33 (k11 k13 k33 k44 : ℝ) (hk11 : 0 < k11) (hk13 : 0 < k13) (hk33 : 0 < k33) (hk44 : 0 < k44)
    (hne : k11 - k13 - 2 * k44 ≠ 0) (hne1 : k33 - k13 - 2 * k44 ≠ 0) :
    k33 * deriv (fun k33 ↦ log ((k33 - k13 - 2 * k44) / (k11 - k13 - 2 * k44))) k33 = k33 / (k33 - k13 - 2 * k44) := by
  have hder : HasDerivAt (fun k33 ↦ log ((k33 - k13 - 2 * k44) / (k11 - k13 - 2 * k44))) _ k33 :=
    ((((hasDerivAt_id' _).sub_const k13).sub_const (2 * k44)).div_const (k11 - k13 - 2 * k44)).log (by positivity)
  rw [hder.deriv]
  field_simp

/-- The logarithmic sensitivity of the cone's squared tangent to k13, with the other constants fixed, is k13 times the difference of the reciprocals of k11 − k13 − 2·k44 and k33 − k13 − 2·k44, in this order. -/
theorem log_sensitivity_of_cone_tan_sq_to_k13 (k11 k13 k33 k44 : ℝ) (hk11 : 0 < k11) (hk13 : 0 < k13) (hk33 : 0 < k33) (hk44 : 0 < k44)
    (hne : k11 - k13 - 2 * k44 ≠ 0) (hne1 : k33 - k13 - 2 * k44 ≠ 0) :
    k13 * deriv (fun k13 ↦ log ((k33 - k13 - 2 * k44) / (k11 - k13 - 2 * k44))) k13 = k13 * (1 / (k11 - k13 - 2 * k44) - 1 / (k33 - k13 - 2 * k44)) := by
  have hder : HasDerivAt (fun k13 ↦ log ((k33 - k13 - 2 * k44) / (k11 - k13 - 2 * k44))) _ k13 :=
    ((((hasDerivAt_id' _).const_sub k33).sub_const (2 * k44)).fun_div (((hasDerivAt_id' _).const_sub k11).sub_const (2 * k44)) hne).log (by positivity)
  rw [hder.deriv]
  field_simp
  ring

end LongitudinalConeOfAHexagonalCrystal
